import Mathlib

/-!
# Oxygen, chlorine and empty sites in the plasma etching of molybdenum

Molybdenum is etched in a plasma fed with Cl₂ and O₂, and O and Cl atoms occupy adsorption sites on the metal. Two models of the surface are used.

In the filled model, a cell has four independent sites, each holding one O or one Cl. Here r is the probability that a site holds O divided by the probability that it holds Cl. The cell holds exactly two O with probability 6r²/(1 + r)⁴.

In the second model, sites may be empty. The fraction of O₂ in the molecular feed is x. An empty site takes up O at the rate b·kap·x and Cl at the rate b·(1 − x), and either atom leaves its site at the rate b·s, where b is a rate and kap and s are pure numbers that do not depend on x. In the stationary state, the fraction of empty sites is s/(s + kap·x + 1 − x).
-/

open Real

namespace OxygenChlorineAndEmptySitesIn

/-- The probability that the filled four-site cell holds exactly two O equals 3/8 times the square of 1 − ((1 − r)/(1 + r))². -/
theorem two_oxygen_probability_eq_three_eighths_mul_sq (r : ℝ) (hr : 0 < r) :
    6 * r ^ 2 / (1 + r) ^ 4 = 3 / 8 * (1 - ((1 - r) / (1 + r)) ^ 2) ^ 2 := by
  field_simp
  ring

/-- The derivative of the fraction of empty sites with respect to the O₂ feed fraction x, at fixed kap and s, is −s·(kap − 1)/(s + kap·x + 1 − x)². -/
theorem deriv_empty_site_fraction_wrt_oxygen_feed (x kap s : ℝ) (hx : 0 < x) (hkap : 0 < kap) (hs : 0 < s) (hne : s + kap * x + 1 - x ≠ 0)
    (hne1 : (s + kap * x + 1 - x) ^ 2 ≠ 0) :
    deriv (fun x ↦ s / (s + kap * x + 1 - x)) x = (-s) * (kap - 1) / (s + kap * x + 1 - x) ^ 2 := by
  have hder : HasDerivAt (fun x ↦ s / (s + kap * x + 1 - x)) _ x :=
    (hasDerivAt_const _ s).fun_div (((((hasDerivAt_id' _).const_mul kap).const_add s).add_const 1).fun_sub (hasDerivAt_id' _)) hne
  rw [hder.deriv]
  ring

end OxygenChlorineAndEmptySitesIn
